import Mathlib

/-!
# Relativistic correction to Landau levels: opposite contributions to the splitting of a spin pair

An electron (mass m, charge −e, g = 2) in a uniform magnetic field B along z has the Pauli Hamiltonian h = K + Z. Here K = π²/2m, π is the kinetic momentum, Z = ħω_c σ_z/2 and ω_c = eB/m. The 1/c² correction is −h²/2mc² = −K²/2mc² − KZ/mc² − Z²/2mc².

In the theorems, om is the cyclotron energy ħω_c, and ep is the uncorrected energy Nħω_c + p_z²/2m of level N ≥ 1. Two states share this energy. The spin-up state (oscillator number N − 1) has K = ep − om/2 and Z = om/2. The spin-down state (oscillator number N) has K = ep + om/2 and Z = −om/2. These values are premises, and Z² is the same in both states. The theorems are algebraic identities for the spin-up shift minus the spin-down shift, multiplied by mc².
-/

open Real

namespace RelativisticCorrectionToLandauLevelsOpposite

/-- The value of −K²/2 in the spin-up state exceeds its value in the spin-down state by ep · om. The term −K²/2mc² = −π⁴/8m³c² alone thus splits the pair by ep · om/mc². -/
theorem kinetic_squared_term_splits_spin_pair (ep om : ℝ) (hep : 0 < ep) (hom : 0 < om) :
    ((ep + om / 2) ^ 2 - (ep - om / 2) ^ 2) / 2 = ep * om := by
  ring

/-- The value of −KZ in the spin-up state minus its value in the spin-down state is −ep · om. The term −KZ/mc² thus contributes a splitting equal and opposite to that of −K²/2mc². -/
theorem kinetic_zeeman_cross_term_gives_opposite_splitting (ep om : ℝ) (hep : 0 < ep) (hom : 0 < om) :
    (-(ep - om / 2)) * (om / 2) + (ep + om / 2) * ((-om) / 2) = (-ep) * om := by
  ring

end RelativisticCorrectionToLandauLevelsOpposite
